import Mathlib

/-!
# Capacitor discharge through a threshold switch

A capacitor of constant capacitance cs, isolated from its source, discharges through a threshold switch connected directly across it. The switch turns on at time t = 0. Its on branch is the line V = vhold + rs·I, with on-state resistance rs and zero-current intercept vhold. The threshold voltage is vhold + dv. Vt and It are the voltage and the current at time t when the switch turns on immediately. In one variant the switch leaves the branch when the current has fallen to iq. In another the conductance grows gradually as (1 − exp(−x))/rs, where x = t/(rs·cs). For this variant, ug = (V − vhold)/dv is the scaled excess voltage and fg = I·rs/dv is the scaled current.
-/

open Real

namespace CapacitorDischargeThroughAThresholdSwitch

/-- For the exponentially decaying voltage, the capacitance times the time derivative of the voltage equals minus the excess voltage over vhold, divided by the on-state resistance. -/
theorem exponential_voltage_satisfies_discharge_equation (t cs rs vhold dv Vt : ℝ) (ht : 0 < t) (hcs : 0 < cs) (hrs : 0 < rs) (hvhold : 0 < vhold)
    (hdv : 0 < dv) (eVt : Vt = vhold + dv * exp ((-t) / (rs * cs))) :
    cs * deriv (fun t ↦ vhold + dv * exp ((-t) / (rs * cs))) t = (-(Vt - vhold)) / rs := by
  subst eVt
  have hder : HasDerivAt (fun t ↦ vhold + dv * exp ((-t) / (rs * cs))) _ t :=
    (((hasDerivAt_id' _).fun_neg.div_const (rs * cs)).exp.const_mul dv).const_add vhold
  rw [hder.deriv]
  field_simp
  ring

/-- The exponential expressions for the voltage and the current satisfy the linear on-branch equation of the switch at every time t > 0. -/
theorem discharge_voltage_and_current_lie_on_on_branch (t cs rs vhold dv It Vt : ℝ) (ht : 0 < t) (hcs : 0 < cs) (hrs : 0 < rs)
    (hvhold : 0 < vhold) (hdv : 0 < dv) (eIt : It = dv / rs * exp ((-t) / (rs * cs)))
    (eVt : Vt = vhold + dv * exp ((-t) / (rs * cs))) :
    Vt = vhold + rs * It := by
  subst eVt eIt
  field_simp

/-- The energy cs·((vhold + dv)² − (vhold + rs·iq)²)/2, received by the switch until it turns off at the current iq, has the derivative −cs·iq·(vhold + rs·iq) with respect to the on-state resistance rs at fixed iq. -/
theorem deriv_energy_until_turn_off_wrt_on_resistance (cs rs vhold dv iq : ℝ) (hcs : 0 < cs) (hrs : 0 < rs) (hvhold : 0 < vhold) (hdv : 0 < dv)
    (hiq : 0 < iq) :
    deriv (fun rs ↦ cs * ((vhold + dv) ^ 2 - (vhold + rs * iq) ^ 2) / 2) rs = (-cs) * iq * (vhold + rs * iq) := by
  have hder : HasDerivAt (fun rs ↦ cs * ((vhold + dv) ^ 2 - (vhold + rs * iq) ^ 2) / 2) _ rs :=
    ((((((hasDerivAt_id' _).mul_const iq).const_add vhold).fun_pow 2).const_sub ((vhold + dv) ^ 2)).const_mul cs).div_const 2
  rw [hder.deriv]
  ring

/-- For the gradual turn-on, the derivative of the scaled excess voltage with respect to the scaled time x equals minus the scaled current. -/
theorem deriv_scaled_excess_voltage_eq_neg_scaled_current (x ug fg : ℝ) (hx : 0 < x) (eug : ug = exp (1 - x - exp (-x)))
    (efg : fg = (1 - exp (-x)) * ug) :
    deriv (fun x ↦ exp (1 - x - exp (-x))) x = -fg := by
  subst efg eug
  have hder : HasDerivAt (fun x ↦ exp (1 - x - exp (-x))) _ x :=
    (((hasDerivAt_id' _).const_sub 1).fun_sub (hasDerivAt_id' _).fun_neg.exp).exp
  rw [hder.deriv]
  ring

end CapacitorDischargeThroughAThresholdSwitch
